import Mathlib

/-!
# Normal metal–ferromagnet interface: step reflection and locally referred conductances

Electrons pass from a normal metal into a ferromagnet without spin flips. For a flat potential step with equal masses, qa and qb are one spin's wave numbers perpendicular to the interface, in the metal and ferromagnet respectively.

Reflection multiplies an element of the incoming spin matrix of excess occupation by rho (channel-averaged, here real and positive). Then γ = 1 − rho is the conductance per channel, in units of e²/h, referred to the incoming occupation: a spin conductance for diagonal elements, the mixing conductance for transverse ones.

Assume equal channel numbers on both sides, no excess incoming from the ferromagnet, and absorption of transverse spin there. Local occupation means the average of the two counter-propagating streams. Relative to the incoming element, it is (1 + rho)/2 in the metal; in the ferromagnet it is (1 − rho)/2 for diagonal elements and zero for transverse ones.
-/

open Real

namespace NormalMetalFerromagnetInterfaceStepReflection

/-- For real positive wave numbers, the reflection amplitude r = (qa − qb)/(qa + qb) satisfies qa(1 − r) = qb(1 + r), the condition for continuity of the wave function and its slope at the step. -/
theorem step_reflection_amplitude_satisfies_matching (qa qb : ℝ) (hqa : 0 < qa) (hqb : 0 < qb) :
    qa * (1 - (qa - qb) / (qa + qb)) = qb * (1 + (qa - qb) / (qa + qb)) := by
  field_simp
  ring

/-- For a diagonal element, the current 1 − rho divided by the local occupation drop (1 + rho)/2 − (1 − rho)/2 equals γ/(1 − γ), with γ = 1 − rho. -/
theorem local_spin_conductance_in_terms_of_gamma (rho : ℝ) (hrho : 0 < rho) (hne : (1 + rho) / 2 - (1 - rho) / 2 ≠ 0)
    (hne1 : 1 - (1 - rho) ≠ 0) :
    (1 - rho) / ((1 + rho) / 2 - (1 - rho) / 2) = (1 - rho) / (1 - (1 - rho)) := by
  ring

/-- For a transverse element with real positive rho, the current 1 − rho divided by the local occupation drop (1 + rho)/2 equals γ/(1 − γ/2), with γ = 1 − rho. -/
theorem local_mixing_conductance_in_terms_of_gamma (rho : ℝ) (hrho : 0 < rho) (hne : 1 - (1 - rho) / 2 ≠ 0) :
    (1 - rho) / ((1 + rho) / 2) = (1 - rho) / (1 - (1 - rho) / 2) := by
  ring

end NormalMetalFerromagnetInterfaceStepReflection
